import Mathlib

/-!
# Sensitivity of a fluorocarbon film balance to measured thickness changes

In a plasma, neutrals deposit a fluorocarbon film equally at every tilt, while a parallel ion beam removes it. The yield per ion varies as (cos θ)^(−m), so removal per unit of surface varies as (cos θ)^(1−m), with m > 1. Three pads at tilts 0, θ₁ and θ₂, where cos²θ₁ = cos θ₂, are exposed for the same time. Their film thickness changes along the surface normal are f0, f1 and f2, with growth positive; here the film grows on all three. The ratio xf = (f1 − f2)/(f0 − f1) equals (cos θ₁)^(1−m), the removal at θ₁ relative to that on the flat pad. The film thickness removed at normal incidence is B = (f0 − f1)/(xf − 1), and the thickness deposited is D = f0 + B.
-/

open Real

namespace SensitivityOfAFluorocarbonFilmBalance

/-- With f1 and f2 fixed, the derivative of the removal ratio xf with respect to the flat pad's film change f0 is −xf/(f0 − f1). -/
theorem deriv_removal_ratio_wrt_flat_change (f0 f1 f2 xf : ℝ) (hf0 : 0 < f0) (hf1 : 0 < f1) (hf2 : 0 < f2) (hne : f0 - f1 ≠ 0)
    (exf : xf = (f1 - f2) / (f0 - f1)) :
    deriv (fun f0 ↦ (f1 - f2) / (f0 - f1)) f0 = (-xf) / (f0 - f1) := by
  subst exf
  have hder : HasDerivAt (fun f0 ↦ (f1 - f2) / (f0 - f1)) _ f0 :=
    (hasDerivAt_const _ (f1 - f2)).fun_div ((hasDerivAt_id' _).sub_const f1) hne
  rw [hder.deriv]
  field_simp
  ring

/-- With f0 and f2 fixed, the derivative of the removal ratio xf with respect to the middle pad's film change f1 is (1 + xf)/(f0 − f1). -/
theorem deriv_removal_ratio_wrt_middle_change (f0 f1 f2 xf : ℝ) (hf0 : 0 < f0) (hf1 : 0 < f1) (hf2 : 0 < f2) (hne : f0 - f1 ≠ 0)
    (exf : xf = (f1 - f2) / (f0 - f1)) :
    deriv (fun f1 ↦ (f1 - f2) / (f0 - f1)) f1 = (1 + xf) / (f0 - f1) := by
  subst exf
  have hder : HasDerivAt (fun f1 ↦ (f1 - f2) / (f0 - f1)) _ f1 :=
    ((hasDerivAt_id' _).sub_const f2).fun_div ((hasDerivAt_id' _).const_sub f0) hne
  rw [hder.deriv]
  field_simp
  ring

/-- With f1 and f2 fixed, the derivative of the film thickness B removed at normal incidence with respect to the flat pad's film change f0 is (2·xf − 1)/(xf − 1)². -/
theorem deriv_removed_film_wrt_flat_change (f0 f1 f2 xf : ℝ) (hf0 : 0 < f0) (hf1 : 0 < f1) (hf2 : 0 < f2) (hne : f0 - f1 ≠ 0)
    (hne1 : (f1 - f2) / (f0 - f1) - 1 ≠ 0) (hne2 : (xf - 1) ^ 2 ≠ 0)
    (exf : xf = (f1 - f2) / (f0 - f1)) :
    deriv (fun f0 ↦ (f0 - f1) / ((f1 - f2) / (f0 - f1) - 1)) f0 = (2 * xf - 1) / (xf - 1) ^ 2 := by
  subst exf
  have hder : HasDerivAt (fun f0 ↦ (f0 - f1) / ((f1 - f2) / (f0 - f1) - 1)) _ f0 :=
    ((hasDerivAt_id' _).sub_const f1).fun_div (((hasDerivAt_const _ (f1 - f2)).fun_div ((hasDerivAt_id' _).sub_const f1) hne).sub_const 1) hne1
  rw [hder.deriv]
  field_simp
  ring

/-- With f0 and f2 fixed, the derivative of the film thickness B removed at normal incidence with respect to the middle pad's film change f1 is −2·xf/(xf − 1)². -/
theorem deriv_removed_film_wrt_middle_change (f0 f1 f2 xf : ℝ) (hf0 : 0 < f0) (hf1 : 0 < f1) (hf2 : 0 < f2) (hne : f0 - f1 ≠ 0)
    (hne1 : (f1 - f2) / (f0 - f1) - 1 ≠ 0) (hne2 : (xf - 1) ^ 2 ≠ 0)
    (exf : xf = (f1 - f2) / (f0 - f1)) :
    deriv (fun f1 ↦ (f0 - f1) / ((f1 - f2) / (f0 - f1) - 1)) f1 = (-2) * xf / (xf - 1) ^ 2 := by
  subst exf
  have hder : HasDerivAt (fun f1 ↦ (f0 - f1) / ((f1 - f2) / (f0 - f1) - 1)) _ f1 :=
    ((hasDerivAt_id' _).const_sub f0).fun_div ((((hasDerivAt_id' _).sub_const f2).fun_div ((hasDerivAt_id' _).const_sub f0) hne).sub_const 1) hne1
  rw [hder.deriv]
  field_simp
  ring

/-- With f0 and f1 fixed, the derivative of the film thickness B removed at normal incidence with respect to the steepest pad's film change f2 is 1/(xf − 1)². -/
theorem deriv_removed_film_wrt_steepest_change (f0 f1 f2 xf : ℝ) (hf0 : 0 < f0) (hf1 : 0 < f1) (hf2 : 0 < f2) (hne : f0 - f1 ≠ 0)
    (hne1 : (f1 - f2) / (f0 - f1) - 1 ≠ 0) (hne2 : (xf - 1) ^ 2 ≠ 0)
    (exf : xf = (f1 - f2) / (f0 - f1)) :
    deriv (fun f2 ↦ (f0 - f1) / ((f1 - f2) / (f0 - f1) - 1)) f2 = 1 / (xf - 1) ^ 2 := by
  subst exf
  have hder : HasDerivAt (fun f2 ↦ (f0 - f1) / ((f1 - f2) / (f0 - f1) - 1)) _ f2 :=
    (hasDerivAt_const _ (f0 - f1)).fun_div ((((hasDerivAt_id' _).const_sub f1).div_const (f0 - f1)).sub_const 1) hne1
  rw [hder.deriv]
  field_simp
  ring

/-- With f1 and f2 fixed, the derivative of the deposited film thickness D with respect to the flat pad's film change f0 is xf²/(xf − 1)². -/
theorem deriv_deposited_film_wrt_flat_change (f0 f1 f2 xf : ℝ) (hf0 : 0 < f0) (hf1 : 0 < f1) (hf2 : 0 < f2) (hne : f0 - f1 ≠ 0)
    (hne1 : (f1 - f2) / (f0 - f1) - 1 ≠ 0) (hne2 : (xf - 1) ^ 2 ≠ 0)
    (exf : xf = (f1 - f2) / (f0 - f1)) :
    deriv (fun f0 ↦ f0 + (f0 - f1) / ((f1 - f2) / (f0 - f1) - 1)) f0 = xf ^ 2 / (xf - 1) ^ 2 := by
  subst exf
  have hder : HasDerivAt (fun f0 ↦ f0 + (f0 - f1) / ((f1 - f2) / (f0 - f1) - 1)) _ f0 :=
    (hasDerivAt_id' _).fun_add (((hasDerivAt_id' _).sub_const f1).fun_div (((hasDerivAt_const _ (f1 - f2)).fun_div ((hasDerivAt_id' _).sub_const f1) hne).sub_const 1) hne1)
  rw [hder.deriv]
  grind

end SensitivityOfAFluorocarbonFilmBalance
